import Mathlib

/-!
# Linear gradients in ABBA rows of resistor and capacitor cells

Four cells stand in a row at equal pitch d, in the order ABBA. The outer two form component A, the inner two component B. In a + b·x, a linear function of position, a is the value at the origin, b the slope and x the centre of the first cell.

Resistor cells are strips of length L along the row, with current along the row and uniform over the width. Their sheet resistance changes linearly along the row; contact and wiring resistances are neglected. Capacitor cells have equal plate areas and permittivity, and a dielectric thickness that is uniform under each plate and changes linearly from cell to cell; fringing fields are neglected.

q is the change per pitch of the cell resistance or of the dielectric thickness, as a fraction of its value at the centre of the row.
-/

open Real

namespace LinearGradientsInAbbaRowsOf

/-- For a quantity that is linear in position, the sum over the two outer cells minus the sum over the two inner cells is zero. -/
theorem abba_signed_sum_of_linear_function_eq_zero (x d a b : ℝ) (hx : 0 < x) (hd : 0 < d) (ha : 0 < a) (hb : 0 < b) :
    a + b * x - (a + b * (x + d)) - (a + b * (x + 2 * d)) + (a + b * (x + 3 * d)) = 0 := by
  ring

/-- If the sheet resistance changes per pitch by the fraction 1/(3/2 + L/(2d)) of its central value, it is zero at the outer end of the last strip on the falling side. -/
theorem sheet_resistance_at_row_end_eq_zero_at_limiting_gradient (d L : ℝ) (hd : 0 < d) (hL : 0 < L) :
    1 - (3 * d / 2 + L / 2) / (d * (3 / 2 + L / (2 * d))) = 0 := by
  field_simp
  ring

/-- With the two cells of each resistor in parallel, the resistance of A minus that of B is −q², in units of the resistance of a cell at the centre of the row. -/
theorem parallel_resistance_difference_eq_neg_sq (q : ℝ) (hq : 0 < q) (hne : 1 / (1 - 3 * q / 2) + 1 / (1 + 3 * q / 2) ≠ 0)
    (hne1 : 1 - 3 * q / 2 ≠ 0) (hne2 : 1 / (1 - q / 2) + 1 / (1 + q / 2) ≠ 0)
    (hne3 : 1 - q / 2 ≠ 0) :
    1 / (1 / (1 - 3 * q / 2) + 1 / (1 + 3 * q / 2)) - 1 / (1 / (1 - q / 2) + 1 / (1 + q / 2)) = -q ^ 2 := by
  grind

/-- With the two cells of each capacitor in parallel, the capacitance of A exceeds that of B by the fraction 2q²/(1 − 9q²/4) of B's capacitance, for q below 2/3. -/
theorem parallel_capacitance_relative_mismatch (q : ℝ) (hq : 0 < q) (hne : 1 / (1 - q / 2) + 1 / (1 + q / 2) ≠ 0)
    (hne1 : 1 - 3 * q / 2 ≠ 0) (hne2 : 1 - q / 2 ≠ 0) (hne3 : 1 - 9 * q ^ 2 / 4 ≠ 0) :
    (1 / (1 - 3 * q / 2) + 1 / (1 + 3 * q / 2)) / (1 / (1 - q / 2) + 1 / (1 + q / 2)) - 1 = 2 * q ^ 2 / (1 - 9 * q ^ 2 / 4) := by
  grind

end LinearGradientsInAbbaRowsOf
